import Mathlib

/-!
# Density Dependence of Permittivity and Magnetic Moment, and the van der Waals Critical Point

Matter in electric or magnetic fields is isotropic, responds linearly and is held at fixed temperature; ro is its mass density. In the electric case, molecules of constant polarisability in the Lorentz local field give the relative permittivity ec through (ec − 1)/(ec + 2) = ca·ro. In the magnetic case, ca·ro is instead the susceptibility of an ellipsoid of fixed mass and proportions, with demagnetising factor Nd along the applied field.

A van der Waals fluid at zero field has pressure nn·kT/(1 − bv·nn) − av·nn², with number density nn, thermal energy kT, attraction coefficient av and excluded volume per molecule bv. The ratios rr, tt and pr are density, temperature and pressure divided by their critical values, which are 1/(3·bv) for number density, 8·av/(27·bv) for kT and av/(27·bv²) for pressure.
-/

open Real

namespace DensityDependenceOfPermittivityAndMagnetic

/-- For a Clausius–Mossotti permittivity ε, the density times the derivative of ε with respect to density equals (ε − 1)(ε + 2)/3. -/
theorem clausius_mossotti_density_derivative (ro ca ec : ℝ) (hro : 0 < ro) (hca : 0 < ca) (hne : 1 - ca * ro ≠ 0)
    (eec : ec = (1 + 2 * ca * ro) / (1 - ca * ro)) :
    ro * deriv (fun ro ↦ (1 + 2 * ca * ro) / (1 - ca * ro)) ro = (ec - 1) * (ec + 2) / 3 := by
  subst eec
  have hder : HasDerivAt (fun ro ↦ (1 + 2 * ca * ro) / (1 - ca * ro)) _ ro :=
    (((hasDerivAt_id' _).const_mul (2 * ca)).const_add 1).fun_div (((hasDerivAt_id' _).const_mul ca).const_sub 1) hne
  rw [hder.deriv]
  grind

/-- For an ellipsoid with susceptibility χ proportional to density and demagnetising factor N, take the magnetic moment per unit mass and unit applied field. Its derivative with respect to density, times the density squared, is −Nχ²/(1 + Nχ)². -/
theorem ellipsoid_magnetic_moment_per_mass_density_derivative (ro ca Nd : ℝ) (hro : 0 < ro) (hca : 0 < ca) (hNd : 0 < Nd) :
    ro ^ 2 * deriv (fun ro ↦ ca * ro / (1 + Nd * ca * ro) / ro) ro = (-Nd) * (ca * ro) ^ 2 / (1 + Nd * ca * ro) ^ 2 := by
  have hder : HasDerivAt (fun ro ↦ ca * ro / (1 + Nd * ca * ro) / ro) _ ro :=
    (((hasDerivAt_id' _).const_mul ca).fun_div (((hasDerivAt_id' _).const_mul (Nd * ca)).const_add 1) (by positivity)).fun_div (hasDerivAt_id' _) (by positivity)
  rw [hder.deriv]
  field_simp
  ring

/-- On the critical isotherm of a van der Waals fluid, the derivative of pressure with respect to number density is zero at the critical density. -/
theorem van_der_waals_pressure_slope_zero_at_critical_point (av bv : ℝ) (hav : 0 < av) (hbv : 0 < bv) (hne : 1 - bv * (1 / (3 * bv)) ≠ 0) :
    deriv (fun nn ↦ nn * (8 * av / (27 * bv)) / (1 - bv * nn) - av * nn ^ 2) (1 / (3 * bv)) = 0 := by
  have hder : HasDerivAt (fun nn ↦ nn * (8 * av / (27 * bv)) / (1 - bv * nn) - av * nn ^ 2) _ (1 / (3 * bv)) :=
    (((hasDerivAt_id' _).mul_const (8 * av / (27 * bv))).fun_div (((hasDerivAt_id' _).const_mul bv).const_sub 1) (by positivity)).fun_sub (((hasDerivAt_id' _).fun_pow 2).const_mul av)
  rw [hder.deriv]
  grind

/-- The van der Waals pressure at the critical density and temperature is 3/8 of the product of the critical number density and the critical thermal energy kT. -/
theorem van_der_waals_critical_pressure_eq_three_eighths_ideal (av bv : ℝ) (hav : 0 < av) (hbv : 0 < bv) (hne : 1 - bv * (1 / (3 * bv)) ≠ 0) :
    1 / (3 * bv) * (8 * av / (27 * bv)) / (1 - bv * (1 / (3 * bv))) - av * (1 / (3 * bv)) ^ 2 = 3 / 8 * (1 / (3 * bv)) * (8 * av / (27 * bv)) := by
  field_simp
  ring

/-- In units of the critical values, the van der Waals pressure at density r and temperature t is 8tr/(3 − r) − 3r². -/
theorem van_der_waals_reduced_equation_of_state (rr tt av bv pr : ℝ) (hrr : 0 < rr) (htt : 0 < tt) (hav : 0 < av) (hbv : 0 < bv)
    (hne : 3 - rr ≠ 0) (hne1 : 1 - bv * (rr / (3 * bv)) ≠ 0)
    (epr : pr = 8 * tt * rr / (3 - rr) - 3 * rr ^ 2) :
    (rr / (3 * bv) * (tt * 8 * av / (27 * bv)) / (1 - bv * (rr / (3 * bv))) - av * (rr / (3 * bv)) ^ 2) / (av / (27 * bv ^ 2)) = pr := by
  subst epr
  field_simp
  ring

/-- At the critical density, the derivative of the reduced van der Waals pressure with respect to reduced density is 6(t − 1), where t is the reduced temperature. -/
theorem reduced_pressure_slope_at_critical_density (tt : ℝ) (htt : 0 < tt) :
    deriv (fun rr ↦ 8 * tt * rr / (3 - rr) - 3 * rr ^ 2) 1 = 6 * (tt - 1) := by
  have hder : HasDerivAt (fun rr ↦ 8 * tt * rr / (3 - rr) - 3 * rr ^ 2) _ 1 :=
    (((hasDerivAt_id' _).const_mul (8 * tt)).fun_div ((hasDerivAt_id' _).const_sub 3) (by positivity)).fun_sub (((hasDerivAt_id' _).fun_pow 2).const_mul 3)
  rw [hder.deriv]
  ring

end DensityDependenceOfPermittivityAndMagnetic
